import Mathlib

/-!
# Gain and delay of a ferroelectric–dielectric stack with background permittivity

A voltage step V drives a negative-capacitance ferroelectric (thickness tF, viscous resistivity rr, instantaneous background permittivity eb) in series with a linear dielectric (capacitance per area CD), without leakage or interface charge. The uniform polarisation P starts at zero and obeys the linearised Landau equation rr·dP/dt = E + kap·P. Here E is the ferroelectric's field and kap is minus the Landau energy's curvature. The electrode charge per area is Q = P + eb·E, and V = tF·E + Q/CD.

Pt and Et are P/V and E/V at time tt, tauS is the relaxation time, and Sg = tF·CD + eb. In a stable stack, Q/(CD·V) jumps to ginst and relaxes to the gain gainS. The matching number is mt = kap·tF·CD, the background-to-dielectric capacitance ratio is xx = eb/(tF·CD), and gz = 1/(1−mt) is the gain in the approximation Q ≈ P.
-/

open Real

namespace GainAndDelayOfAFerroelectric

/-- For a unit voltage step, the polarisation Pt = CD/(1 − kap·Sg)·(1 − exp(−tt/tauS)), with tauS = rr·Sg/(1 − kap·Sg) and field Et = (CD − Pt)/Sg, satisfies the linearised Landau equation at times tt > 0. -/
theorem step_response_solves_landau_equation (kap rr tF CD eb tt Sg tauS Pt Et : ℝ) (hkap : 0 < kap) (hrr : 0 < rr) (htF : 0 < tF)
    (hCD : 0 < CD) (heb : 0 < eb) (htt : 0 < tt) (hne : 1 - kap * Sg ≠ 0) (hne1 : tauS ≠ 0)
    (hne2 : 1 - kap * (tF * CD + eb) ≠ 0)
    (hne3 : rr * (tF * CD + eb) / (1 - kap * (tF * CD + eb)) ≠ 0) (eSg : Sg = tF * CD + eb)
    (etauS : tauS = rr * Sg / (1 - kap * Sg))
    (ePt : Pt = CD / (1 - kap * Sg) * (1 - exp ((-tt) / tauS))) (eEt : Et = (CD - Pt) / Sg) :
    rr * deriv (fun tt ↦ CD / (1 - kap * (tF * CD + eb)) * (1 - exp ((-tt) / (rr * (tF * CD + eb) / (1 - kap * (tF * CD + eb)))))) tt = Et + kap * Pt := by
  subst eEt ePt etauS eSg
  have hder : HasDerivAt (fun tt ↦ CD / (1 - kap * (tF * CD + eb)) * (1 - exp ((-tt) / (rr * (tF * CD + eb) / (1 - kap * (tF * CD + eb)))))) _ tt :=
    (((hasDerivAt_id' _).fun_neg.div_const (rr * (tF * CD + eb) / (1 - kap * (tF * CD + eb)))).exp.const_sub 1).const_mul (CD / (1 - kap * (tF * CD + eb)))
  rw [hder.deriv]
  grind

/-- The gain (1 − kap·eb)/(1 − kap·Sg) divided by the relaxation time and multiplied by rr·tF·CD equals (1 − mt·xx)/(1 + xx), when kap and eb are expressed through mt and xx. -/
theorem normalised_gain_over_delay_eq (rr tF CD xx mt : ℝ) (hrr : 0 < rr) (htF : 0 < tF) (hCD : 0 < CD) (hxx : 0 < xx)
    (hmt : 0 < mt)
    (hne : rr * (tF * CD + xx * tF * CD) / (1 - mt / (tF * CD) * (tF * CD + xx * tF * CD)) ≠ 0)
    (hne1 : 1 - mt / (tF * CD) * (tF * CD + xx * tF * CD) ≠ 0) :
    (1 - mt / (tF * CD) * (xx * tF * CD)) / (1 - mt / (tF * CD) * (tF * CD + xx * tF * CD)) / (rr * (tF * CD + xx * tF * CD) / (1 - mt / (tF * CD) * (tF * CD + xx * tF * CD))) * rr * tF * CD = (1 - mt * xx) / (1 + xx) := by
  grind

/-- At fixed matching number mt, the normalised ratio of gain to relaxation time, (1 − mt·xx)/(1 + xx), has derivative −(1 + mt) with respect to xx at xx = 0. -/
theorem gain_over_delay_first_order_coefficient (mt : ℝ) (hmt : 0 < mt) :
    deriv (fun xx ↦ (1 - mt * xx) / (1 + xx)) 0 = -(1 + mt) := by
  have hder : HasDerivAt (fun xx ↦ (1 - mt * xx) / (1 + xx)) _ 0 :=
    (((hasDerivAt_id' _).const_mul mt).const_sub 1).fun_div ((hasDerivAt_id' _).const_add 1) (by positivity)
  rw [hder.deriv]
  ring

/-- The gain relative to its value for Q ≈ P is (1 − (1 − 1/gz)·xx)/(1 − (gz − 1)·xx). At fixed gz, its derivative with respect to xx at xx = 0 is (gz − 1)²/gz. -/
theorem relative_gain_first_order_coefficient (gz : ℝ) (hgz : 0 < gz) (hne : 1 - (gz - 1) * 0 ≠ 0) :
    deriv (fun xx ↦ (1 - (1 - 1 / gz) * xx) / (1 - (gz - 1) * xx)) 0 = (gz - 1) ^ 2 / gz := by
  have hder : HasDerivAt (fun xx ↦ (1 - (1 - 1 / gz) * xx) / (1 - (gz - 1) * xx)) _ 0 :=
    (((hasDerivAt_id' _).const_mul (1 - 1 / gz)).const_sub 1).fun_div (((hasDerivAt_id' _).const_mul (gz - 1)).const_sub 1) (by positivity)
  rw [hder.deriv]
  field_simp
  ring

/-- The relaxation time relative to its value for Q ≈ P is (1 + xx)/(1 − (gz − 1)·xx). At fixed gz, its derivative with respect to xx at xx = 0 is gz. -/
theorem relative_delay_first_order_coefficient (gz : ℝ) (hgz : 0 < gz) (hne : 1 - (gz - 1) * 0 ≠ 0) :
    deriv (fun xx ↦ (1 + xx) / (1 - (gz - 1) * xx)) 0 = gz := by
  have hder : HasDerivAt (fun xx ↦ (1 + xx) / (1 - (gz - 1) * xx)) _ 0 :=
    ((hasDerivAt_id' _).const_add 1).fun_div (((hasDerivAt_id' _).const_mul (gz - 1)).const_sub 1) (by positivity)
  rw [hder.deriv]
  ring

/-- The gain minus the initial jump ginst = eb/Sg, divided by the relaxation time, equals tF·CD/(rr·Sg²), which does not contain kap. -/
theorem slow_gain_over_delay_independent_of_curvature (kap rr tF CD eb Sg gainS ginst tauS : ℝ) (hkap : 0 < kap) (hrr : 0 < rr) (htF : 0 < tF)
    (hCD : 0 < CD) (heb : 0 < eb) (hne : 1 - kap * Sg ≠ 0) (hne1 : tauS ≠ 0)
    (eSg : Sg = tF * CD + eb) (egainS : gainS = (1 - kap * eb) / (1 - kap * Sg))
    (eginst : ginst = eb / Sg) (etauS : tauS = rr * Sg / (1 - kap * Sg)) :
    (gainS - ginst) / tauS = tF * CD / (rr * Sg ^ 2) := by
  subst etauS eginst egainS eSg
  field_simp
  ring

end GainAndDelayOfAFerroelectric
